import Mathlib

/-!
# Anion polarisation and equal bond lengths in MX₂ crystals

An MX₂ crystal is modelled as point cations M of charge +2q and point anions X of charge −q, each anion having an isotropic, linear polarisability. With lengths in units of the M–X bond length r₀, charges in q and energies in q²/(4πε₀r₀), an anion dipole p has the energy p²/(2s) − p·ef − gs·p²/2 per anion. Here s is the polarisability volume divided by r₀³, ef is the field of the ionic charges at the anion along its dipole, and gs is the field along the dipole from all other anion dipoles, per unit dipole.

In the rutile type, v is the ratio c/a of the lattice constants. Cations sit at (0,0,0) and (½,½,½), and an anion sits at (u,u,0), in fractional coordinates.
-/

open Real

namespace AnionPolarisationAndEqualBondLengths

/-- For an anion dipole of s·ef/(1 − gs·s), the energy per anion equals −s·ef²/(2(1 − gs·s)). -/
theorem polarisation_energy_at_given_dipole (s ef gs : ℝ) (hs : 0 < s) (hef : 0 < ef) (hgs : 0 < gs) (hne : 1 - gs * s ≠ 0)
    (hne1 : 2 * (1 - gs * s) ≠ 0) :
    (s * ef / (1 - gs * s)) ^ 2 / (2 * s) - s * ef / (1 - gs * s) * ef - gs * (s * ef / (1 - gs * s)) ^ 2 / 2 = (-s) * ef ^ 2 / (2 * (1 - gs * s)) := by
  grind

/-- With u = 1/4 + v²/8, the squared distances from the anion at (u,u,0) to the cations at (0,0,0) and (½,½,½), in units of a², are equal. -/
theorem rutile_equal_squared_bond_lengths (v : ℝ) (hv : 0 < v) :
    2 * (1 / 4 + v ^ 2 / 8) ^ 2 = 2 * (1 / 2 - (1 / 4 + v ^ 2 / 8)) ^ 2 + v ^ 2 / 4 := by
  ring

end AnionPolarisationAndEqualBondLengths
